import Mathlib

/-!
# Charge transfer between a model O₂ molecule and a metal

Electrons pass from a metal B to a model O₂ molecule A, with nuclei clamped and no hybridisation or attraction between the resulting charges. Each partner's energy E is taken as quadratic in its electron number N. Before contact, ma and mb are the chemical potentials ∂E/∂N of A and B, and ha and hb their hardnesses ∂²E/∂N² (no factor ½). Moving x electrons from B to A changes the energy by −(mb − ma)x + (ha + hb)x²/2.

The molecule has four spin orbitals of energy e, each pair repelling with energy u, and holds N electrons (N = 2 when neutral). With occupations nᵢ, the mean-field repulsion is u times the pair sum (N² − Σnᵢ²)/2. Imposing equal occupations N/4 gives the molecule the energy eN + 3uN²/8. As a reservoir, the metal has zero hardness and fixed Fermi energy f.
-/

open Real

namespace ChargeTransferBetweenAModelO

/-- For positive hardnesses, the energy change at the transfer x = (mb − ma)/(ha + hb) equals −(mb − ma)²/(2(ha + hb)). -/
theorem energy_change_at_equilibrium_transfer (ma mb ha hb : ℝ) (hha : 0 < ha) (hhb : 0 < hb) :
    (-(mb - ma)) * ((mb - ma) / (ha + hb)) + (ha + hb) * ((mb - ma) / (ha + hb)) ^ 2 / 2 = (-(mb - ma) ^ 2) / (2 * (ha + hb)) := by
  field_simp
  ring

/-- For positive hardnesses, the molecule's chemical potential ma + ha·x after the transfer x = (mb − ma)/(ha + hb) equals the mean of ma and mb weighted by the softnesses 1/ha and 1/hb. -/
theorem final_chemical_potential_is_softness_weighted_mean (ma mb ha hb : ℝ) (hha : 0 < ha) (hhb : 0 < hb) :
    ma + ha * (mb - ma) / (ha + hb) = (ma / ha + mb / hb) / (1 / ha + 1 / hb) := by
  field_simp
  ring

/-- For u > 0, the energy eN + 3uN²/8 − fN of the equally occupied molecule and the reservoir changes by −2(f − e − 3u/2)²/(3u) when N goes from 2 to 4(f − e)/(3u). -/
theorem energy_change_with_reservoir_at_equal_occupations (e f u : ℝ) (hu : 0 < u) :
    e * (4 * (f - e) / (3 * u)) + 3 * u * (4 * (f - e) / (3 * u)) ^ 2 / 8 - f * (4 * (f - e) / (3 * u)) - (2 * e + 3 * u / 2 - 2 * f) = (-2) * (f - e - 3 * u / 2) ^ 2 / (3 * u) := by
  field_simp
  ring

/-- For the occupations 1, 1, N − 2, 0, the pair sum (N² − Σnᵢ²)/2 equals 1 + 2(N − 2), which is linear in N. -/
theorem pair_sum_linear_while_third_spin_orbital_fills (N : ℝ) (hN : 0 < N) :
    (N ^ 2 - (1 + 1 + (N - 2) ^ 2)) / 2 = 1 + 2 * (N - 2) := by
  ring

end ChargeTransferBetweenAModelO
